import Mathlib

/-!
# Noise of the generation current in a depletion layer

Centres in the depletion layer of a reverse-biased junction emit electrons (rate en, when occupied) and holes (rate ep, when empty) in turn. The layer is planar, with uniform permittivity and constant voltage; carriers leave without recapture, as instantaneous current pulses.

Lam = en + ep. P1e and P1h are the probabilities that a centre is occupied at time t after an electron or a hole emission, respectively. r = en·ep/Lam is a centre's mean rate of either emission. a and b are the fractions of the elementary charge q that an electron and a hole emission deliver to the external circuit, with a + b = 1. K = ab(ep/en + en/ep) − a² − b² and u = en·ep/Lam².

Fw is the one-sided spectral density of one centre's current at angular frequency w, divided by 2q²r. F0 is its low-frequency limit.
-/

open Real

namespace NoiseOfTheGenerationCurrentIn

/-- The occupation probability P1e after an electron emission satisfies the rate equation dP1e/dt = ep(1 − P1e) − en·P1e. -/
theorem occupation_after_electron_emission_satisfies_rate_equation (en ep t Lam P1e : ℝ) (hen : 0 < en) (hep : 0 < ep) (ht : 0 < t) (eLam : Lam = en + ep)
    (eP1e : P1e = ep / Lam * (1 - exp ((-Lam) * t))) :
    deriv (fun t ↦ ep / (en + ep) * (1 - exp ((-(en + ep)) * t))) t = ep * (1 - P1e) - en * P1e := by
  subst eP1e eLam
  have hder : HasDerivAt (fun t ↦ ep / (en + ep) * (1 - exp ((-(en + ep)) * t))) _ t :=
    (((hasDerivAt_id' _).const_mul (-(en + ep))).exp.const_sub 1).const_mul (ep / (en + ep))
  rw [hder.deriv]
  field_simp
  ring

/-- The expression for the occupation probability after an electron emission is zero at time zero: the centre starts empty. -/
theorem occupation_zero_just_after_electron_emission (en ep : ℝ) (hen : 0 < en) (hep : 0 < ep) :
    ep / (en + ep) * (1 - exp ((-(en + ep)) * 0)) = 0 := by
  norm_num

/-- The occupation probability P1h after a hole emission satisfies the rate equation dP1h/dt = ep(1 − P1h) − en·P1h. -/
theorem occupation_after_hole_emission_satisfies_rate_equation (en ep t Lam P1h : ℝ) (hen : 0 < en) (hep : 0 < ep) (ht : 0 < t) (eLam : Lam = en + ep)
    (eP1h : P1h = ep / Lam + en / Lam * exp ((-Lam) * t)) :
    deriv (fun t ↦ ep / (en + ep) + en / (en + ep) * exp ((-(en + ep)) * t)) t = ep * (1 - P1h) - en * P1h := by
  subst eP1h eLam
  have hder : HasDerivAt (fun t ↦ ep / (en + ep) + en / (en + ep) * exp ((-(en + ep)) * t)) _ t :=
    (((hasDerivAt_id' _).const_mul (-(en + ep))).exp.const_mul (en / (en + ep))).const_add (ep / (en + ep))
  rw [hder.deriv]
  field_simp
  ring

/-- For each of the four ordered pairs of emissions, take the excess of the second emission's conditional rate over r, weighted by the two charge fractions. The sum of these terms, multiplied by r, equals r²K·exp(−Lam·t). -/
theorem autocovariance_from_four_emission_pairs (en ep t a b K Lam P1e P1h r : ℝ) (hen : 0 < en) (hep : 0 < ep) (ht : 0 < t) (ha : 0 < a)
    (eb : b = 1 - a) (eK : K = a * b * (ep / en + en / ep) - a ^ 2 - b ^ 2)
    (eLam : Lam = en + ep) (eP1e : P1e = ep / Lam * (1 - exp ((-Lam) * t)))
    (eP1h : P1h = ep / Lam + en / Lam * exp ((-Lam) * t)) (er : r = en * ep / Lam) :
    r * (a ^ 2 * (en * P1e - r) + a * b * (ep * (1 - P1e) - r) + a * b * (en * P1h - r) + b ^ 2 * (ep * (1 - P1h) - r)) = r ^ 2 * K * exp ((-Lam) * t) := by
  subst er eP1h eP1e eLam eK eb
  field_simp
  ring

/-- The pulse term a² + b² and the correlation term 2rK·Lam/(Lam² + w²) of one centre's spectrum add up to Fw = 1 − 2ab + 2(ab − u)/[1 + (w/Lam)²]. -/
theorem one_centre_spectrum_closed_form (en ep w a Lam b u Fw K r : ℝ) (hen : 0 < en) (hep : 0 < ep) (hw : 0 < w) (ha : 0 < a)
    (eLam : Lam = en + ep) (eb : b = 1 - a) (eu : u = en * ep / Lam ^ 2)
    (eFw : Fw = 1 - 2 * a * b + 2 * (a * b - u) / (1 + (w / Lam) ^ 2))
    (eK : K = a * b * (ep / en + en / ep) - a ^ 2 - b ^ 2) (er : r = en * ep / Lam) :
    a ^ 2 + b ^ 2 + 2 * r * K * Lam / (Lam ^ 2 + w ^ 2) = Fw := by
  subst er eK eFw eu eb eLam
  field_simp
  ring

/-- The low-frequency noise factor F0 = (en² + ep²)/(en + ep)² minus one half equals (en − ep)²/(2Lam²). -/
theorem low_frequency_factor_minus_one_half (en ep F0 Lam : ℝ) (hen : 0 < en) (hep : 0 < ep)
    (eF0 : F0 = (en ^ 2 + ep ^ 2) / (en + ep) ^ 2) (eLam : Lam = en + ep) :
    F0 - 1 / 2 = (en - ep) ^ 2 / (2 * Lam ^ 2) := by
  subst eLam eF0
  field_simp
  ring

end NoiseOfTheGenerationCurrentIn
